import Mathlib

/-!
# Strain energy and nucleation barrier of a coherent first layer

A circular island, one atomic layer high, grows from a gas on the (100) surface of a different crystal. The island is cubic and coherent with the substrate.

Its strain is treated by linear elasticity without shear: q11 and q12 are the elastic constants C₁₁ and C₁₂, ep is the in-plane strain, equal along both axes, and the normal strain is −2·q12·ep/q11, which makes the normal stress zero.

For nucleation, sa is the substrate area covered per atom, ka the edge free energy per length, and dm the free energy released per atom when the gas deposits unstrained bulk solid. ds is the free energy per area of film surface plus interface minus bare substrate surface; the interface term includes the island's strain energy. For dm > sa·ds, the barrier is π·sa·ka²/(dm − sa·ds), and the critical island has π·sa·ka²/(dm − sa·ds)² atoms.
-/

open Real

namespace StrainEnergyAndNucleationBarrierOf

/-- With the normal strain at its stress-free value, the elastic energy density of the layer is (C₁₁ − C₁₂)(C₁₁ + 2C₁₂)/C₁₁ times the square of the in-plane strain. -/
theorem strain_energy_density_at_zero_normal_stress (q11 q12 ep : ℝ) (hq11 : 0 < q11) (hq12 : 0 < q12) (hep : 0 < ep) :
    q11 * (2 * ep ^ 2 + ((-2) * q12 * ep / q11) ^ 2) / 2 + q12 * (ep ^ 2 + 2 * ep * ((-2) * q12 * ep / q11)) = (q11 - q12) * (q11 + 2 * q12) * ep ^ 2 / q11 := by
  field_simp
  ring

/-- The derivative of the nucleation barrier with respect to the driving force dm is minus the number of atoms in the critical island. -/
theorem deriv_barrier_eq_neg_critical_atom_number (sa ka dm ds : ℝ) (hsa : 0 < sa) (hka : 0 < ka) (hne : dm - sa * ds ≠ 0)
    (hne1 : (dm - sa * ds) ^ 2 ≠ 0) :
    deriv (fun dm ↦ π * sa * ka ^ 2 / (dm - sa * ds)) dm = (-π) * sa * ka ^ 2 / (dm - sa * ds) ^ 2 := by
  have hder : HasDerivAt (fun dm ↦ π * sa * ka ^ 2 / (dm - sa * ds)) _ dm :=
    (hasDerivAt_const _ (π * sa * ka ^ 2)).fun_div ((hasDerivAt_id' _).sub_const (sa * ds)) hne
  rw [hder.deriv]
  ring

end StrainEnergyAndNucleationBarrierOf
